import Mathlib

/-!
# Preferential sputtering of a two-component solid

A constant ion flux Js (ions per unit area and time) erodes a flat solid made of components A and B. The undisturbed bulk has the atomic fraction ca of A and 1 − ca of B. Atoms leave only by sputtering, without redeposition. YA and YB are the constant component yields: atoms removed per ion and per unit surface fraction of the component. The weighted sum of the yields is Ds = (1 − ca)·YA + ca·YB.

In the steady state, the surface fraction of A is xs and the total yield is Ys, in atoms per ion. For the time dependence, the altered layer at the surface is well mixed and holds a constant number Ns of A and B atoms per unit area. It starts with the bulk composition, and xt is its fraction of A at time tt.
-/

open Real

namespace PreferentialSputteringOfATwoComponent

/-- The total yield of a surface with the bulk composition minus the steady total yield equals ca·(1 − ca)·(YA − YB)²/Ds. -/
theorem initial_minus_steady_total_yield (ca YA YB Ds Ys : ℝ) (hca : 0 < ca) (hYA : 0 < YA) (hYB : 0 < YB) (hne : Ds ≠ 0)
    (eDs : Ds = (1 - ca) * YA + ca * YB) (eYs : Ys = YA * YB / Ds) :
    ca * YA + (1 - ca) * YB - Ys = ca * (1 - ca) * (YA - YB) ^ 2 / Ds := by
  subst eYs eDs
  grind

/-- The exponential expression for the surface fraction of A satisfies the balance of A atoms in the mixed layer: their number per unit area changes at the rate of supply from the bulk minus the rate of loss by sputtering. -/
theorem exponential_surface_fraction_satisfies_atom_balance (ca YA YB Js Ns tt Ds xs xt : ℝ) (hca : 0 < ca) (hYA : 0 < YA) (hYB : 0 < YB)
    (hJs : 0 < Js) (hNs : 0 < Ns) (htt : 0 < tt) (hne : Ds ≠ 0)
    (hne1 : (1 - ca) * YA + ca * YB ≠ 0) (eDs : Ds = (1 - ca) * YA + ca * YB)
    (exs : xs = ca * YB / Ds) (ext : xt = xs + (ca - xs) * exp ((-tt) * Js * Ds / Ns)) :
    Ns * deriv (fun tt ↦ ca * YB / ((1 - ca) * YA + ca * YB) + (ca - ca * YB / ((1 - ca) * YA + ca * YB)) * exp ((-tt) * Js * ((1 - ca) * YA + ca * YB) / Ns)) tt = ca * Js * (YA * xt + YB * (1 - xt)) - Js * YA * xt := by
  subst ext exs eDs
  have hder : HasDerivAt (fun tt ↦ ca * YB / ((1 - ca) * YA + ca * YB) + (ca - ca * YB / ((1 - ca) * YA + ca * YB)) * exp ((-tt) * Js * ((1 - ca) * YA + ca * YB) / Ns)) _ tt :=
    (((((hasDerivAt_id' _).fun_neg.mul_const Js).mul_const ((1 - ca) * YA + ca * YB)).div_const Ns).exp.const_mul (ca - ca * YB / ((1 - ca) * YA + ca * YB))).const_add (ca * YB / ((1 - ca) * YA + ca * YB))
  rw [hder.deriv]
  field_simp
  ring

/-- At time zero, the exponential expression for the surface fraction of A equals the bulk fraction ca. -/
theorem initial_surface_fraction_eq_bulk_fraction (ca YA YB Js Ns : ℝ) (hca : 0 < ca) (hYA : 0 < YA) (hYB : 0 < YB) (hJs : 0 < Js)
    (hNs : 0 < Ns) (hne : (1 - ca) * YA + ca * YB ≠ 0) :
    ca * YB / ((1 - ca) * YA + ca * YB) + (ca - ca * YB / ((1 - ca) * YA + ca * YB)) * exp ((-0) * Js * ((1 - ca) * YA + ca * YB) / Ns) = ca := by
  norm_num

/-- The bulk fraction of A minus its steady surface fraction equals ca·(1 − ca)·(YA − YB)/Ds. -/
theorem bulk_minus_steady_surface_fraction (ca YA YB Ds xs : ℝ) (hca : 0 < ca) (hYA : 0 < YA) (hYB : 0 < YB) (hne : Ds ≠ 0)
    (eDs : Ds = (1 - ca) * YA + ca * YB) (exs : xs = ca * YB / Ds) :
    ca - xs = ca * (1 - ca) * (YA - YB) / Ds := by
  subst exs eDs
  field_simp
  ring

end PreferentialSputteringOfATwoComponent
